import Mathlib

/-!
# Pressure profile and characteristic line of a molecular drag channel

A long rectangular channel (width ws, depth hs, length ls) pumps gas because one wall slides toward the outlet at speed us. Assume steady, leak-free molecular flow between diffuse isothermal walls, to first order in wall speed and density gradient. The throughput is then qs = sd·p − cs·ls·dp/dx, with p the pressure at distance x from the inlet, sd the drag speed (volume per time) and cs the conductance.

The inlet pressure is ps, the outlet-to-inlet pressure ratio is ks, and the pumping speed is qs/ps. For molecular mass m and temperature T, sig = √(k_BT/m), and vb is the mean thermal speed. vx is a molecule's velocity along the channel, and u is that of the wall emitting it. For a wide, shallow channel, sd = ws·hs·us/2 and cs = vb·ws·hs²·lamb/(4·ls) are taken as given, where lamb stands for ln(2·ws/hs) + 1/2.
-/

open Real

namespace PressureProfileAndCharacteristicLineOf

/-- For vx > 0, the derivative of the shifted Maxwell factor exp(−(vx − u)²/(2·sig²)) with respect to the wall speed u, at u = 0, is vx/sig² times the unshifted factor. -/
theorem shifted_maxwell_factor_deriv_at_zero_wall_speed (vx sig : ℝ) (hvx : 0 < vx) (hsig : 0 < sig) :
    deriv (fun u ↦ exp ((-(vx - u) ^ 2) / (2 * sig ^ 2))) 0 = vx / sig ^ 2 * exp ((-vx ^ 2) / (2 * sig ^ 2)) := by
  have hder : HasDerivAt (fun u ↦ exp ((-(vx - u) ^ 2) / (2 * sig ^ 2))) _ 0 :=
    ((((hasDerivAt_id' _).const_sub vx).fun_pow 2).fun_neg.div_const (2 * sig ^ 2)).exp
  rw [hder.deriv]
  ring

/-- The drag speed of a wide, shallow channel divided by its conductance equals 2·us·ls/(vb·hs·lamb). -/
theorem shallow_channel_drag_speed_over_conductance (ws hs ls vb us lamb : ℝ) (hws : 0 < ws) (hhs : 0 < hs) (hls : 0 < ls) (hvb : 0 < vb)
    (hus : 0 < us) (hlamb : 0 < lamb) :
    ws * hs * us / 2 / (vb * ws * hs ^ 2 * lamb / (4 * ls)) = 2 * us * ls / (vb * hs * lamb) := by
  field_simp
  ring

/-- For positive throughput qs, the pressure profile p(x) = qs/sd + (ps − qs/sd)·exp(x·sd/(cs·ls)) satisfies the flow law sd·p − cs·ls·dp/dx = qs at every x > 0. -/
theorem exponential_pressure_profile_has_constant_throughput (x ls sd cs qs ps : ℝ) (hx : 0 < x) (hls : 0 < ls) (hsd : 0 < sd) (hcs : 0 < cs)
    (hqs : 0 < qs) (hps : 0 < ps) :
    sd * (qs / sd + (ps - qs / sd) * exp (x * sd / (cs * ls))) - cs * ls * deriv (fun x ↦ qs / sd + (ps - qs / sd) * exp (x * sd / (cs * ls))) x = qs := by
  have hder : HasDerivAt (fun x ↦ qs / sd + (ps - qs / sd) * exp (x * sd / (cs * ls))) _ x :=
    ((((hasDerivAt_id' _).mul_const sd).div_const (cs * ls)).exp.const_mul (ps - qs / sd)).const_add (qs / sd)
  rw [hder.deriv]
  field_simp
  ring

/-- If the throughput is ps times the pumping speed sd·(K₀ − ks)/(K₀ − 1) of the characteristic line, with K₀ = exp(sd/cs), then the exponential pressure profile takes the value ks·ps at the outlet x = ls. -/
theorem characteristic_line_gives_outlet_pressure (ls sd cs ps ks : ℝ) (hls : 0 < ls) (hsd : 0 < sd) (hcs : 0 < cs) (hps : 0 < ps)
    (hks : 0 < ks) (hne : exp (sd / cs) - 1 ≠ 0) :
    ps * sd * (exp (sd / cs) - ks) / (exp (sd / cs) - 1) / sd + (ps - ps * sd * (exp (sd / cs) - ks) / (exp (sd / cs) - 1) / sd) * exp (ls * sd / (cs * ls)) = ks * ps := by
  field_simp
  ring

end PressureProfileAndCharacteristicLineOf
